import Mathlib

/-!
# Surface plasmon of an electron fluid bounded by a hard wall

A frictionless electron fluid with local internal energy fills a rigid positive background at z<0, with vacuum beyond and no normal current at the wall z=0. The disturbance is linear, non-retarded and proportional to exp(i(qx−ωt)). Here q is the wave number along the surface, b the pressure-wave speed, wp the bulk plasma frequency, and k the decay constant of the induced electron density N=exp(kz), taken with unit amplitude. The rescaled potential ψ=−ε₀φ/e (φ the electrostatic potential, −e the electron charge) solves −ψ″+q²ψ=N, with N=0 in vacuum. psiin is ψ(z) inside the fluid, and psi0 is the wall value 1/(2q(k+q)). The fluid's normal displacement times its equilibrium density is the z-derivative of ψ(z)+ψ(0)exp(qz). The expressions for ψ on both sides and the surface plasmon frequency ω=(√(2wp²+b²q²)+bq)/2 are taken as given.
-/

open Real

namespace SurfacePlasmonOfAnElectronFluid

/-- The rescaled potential in the vacuum, exp(−qz)/(2q(k+q)), takes the value psi0 = 1/(2q(k+q)) at the wall. -/
theorem vacuum_potential_at_wall (k q psi0 : ℝ) (hk : 0 < k) (hq : 0 < q) (epsi0 : psi0 = 1 / (2 * q * (k + q))) :
    exp ((-q) * 0) / (2 * q * (k + q)) = psi0 := by
  subst epsi0
  norm_num

/-- For k ≠ q, the rescaled potential inside the fluid takes the same value psi0 = 1/(2q(k+q)) at the wall. -/
theorem fluid_potential_at_wall (k q psi0 : ℝ) (hk : 0 < k) (hq : 0 < q) (hne : k - q ≠ 0)
    (epsi0 : psi0 = 1 / (2 * q * (k + q))) :
    (exp (k * 0) / (k + q) + (exp (q * 0) - exp (k * 0)) / (k - q)) / (2 * q) = psi0 := by
  subst epsi0
  simp
  ring

/-- For q > 0, the group velocity dω/dq of the surface plasmon is (b/2)(1 + bq/√(2wp² + b²q²)). -/
theorem surface_plasmon_group_velocity (q b wp : ℝ) (hq : 0 < q) (hb : 0 < b) (hwp : 0 < wp) :
    deriv (fun q ↦ (√(2 * wp ^ 2 + b ^ 2 * q ^ 2) + b * q) / 2) q = b / 2 * (1 + b * q / √(2 * wp ^ 2 + b ^ 2 * q ^ 2)) := by
  have hder : HasDerivAt (fun q ↦ (√(2 * wp ^ 2 + b ^ 2 * q ^ 2) + b * q) / 2) _ q :=
    ((((((hasDerivAt_id' _).fun_pow 2).const_mul (b ^ 2)).const_add (2 * wp ^ 2)).sqrt (by positivity)).fun_add ((hasDerivAt_id' _).const_mul b)).div_const 2
  rw [hder.deriv]
  ring

/-- At q = 0, the slope dω/dq of the surface plasmon dispersion is b/2, half the speed of pressure waves. -/
theorem initial_dispersion_slope_is_half_pressure_wave_speed (b wp : ℝ) (hb : 0 < b) (hwp : 0 < wp) :
    deriv (fun q ↦ (√(2 * wp ^ 2 + b ^ 2 * q ^ 2) + b * q) / 2) 0 = b / 2 := by
  have hder : HasDerivAt (fun q ↦ (√(2 * wp ^ 2 + b ^ 2 * q ^ 2) + b * q) / 2) _ 0 :=
    ((((((hasDerivAt_id' _).fun_pow 2).const_mul (b ^ 2)).const_add (2 * wp ^ 2)).sqrt (by positivity)).fun_add ((hasDerivAt_id' _).const_mul b)).div_const 2
  rw [hder.deriv]
  ring

/-- For k ≠ q, the z-derivative of ψ(z) + ψ(0)exp(qz) inside the fluid, which is the normal displacement times the equilibrium density, equals (1/k)·k²/(k² − q²)·(exp(qz) − exp(kz)). -/
theorem normal_displacement_profile (k q z : ℝ) (hk : 0 < k) (hq : 0 < q) (hne : k - q ≠ 0) (hne1 : k ^ 2 - q ^ 2 ≠ 0) :
    deriv (fun z ↦ (exp (k * z) / (k + q) + (exp (q * z) - exp (k * z)) / (k - q)) / (2 * q) + 1 / (2 * q * (k + q)) * exp (q * z)) z = 1 / k * k ^ 2 / (k ^ 2 - q ^ 2) * (exp (q * z) - exp (k * z)) := by
  have hder : HasDerivAt (fun z ↦ (exp (k * z) / (k + q) + (exp (q * z) - exp (k * z)) / (k - q)) / (2 * q) + 1 / (2 * q * (k + q)) * exp (q * z)) _ z :=
    (((((hasDerivAt_id' _).const_mul k).exp.div_const (k + q)).fun_add ((((hasDerivAt_id' _).const_mul q).exp.fun_sub ((hasDerivAt_id' _).const_mul k).exp).div_const (k - q))).div_const (2 * q)).fun_add (((hasDerivAt_id' _).const_mul q).exp.const_mul (1 / (2 * q * (k + q))))
  rw [hder.deriv]
  field_simp
  ring

/-- For k ≠ q, the rescaled potential inside the fluid satisfies dψ/dz − qψ = −exp(kz)/(k+q). -/
theorem potential_slope_minus_q_times_potential (k q z psiin : ℝ) (hk : 0 < k) (hq : 0 < q) (hne : k - q ≠ 0)
    (epsiin : psiin = (exp (k * z) / (k + q) + (exp (q * z) - exp (k * z)) / (k - q)) / (2 * q)) :
    deriv (fun z ↦ (exp (k * z) / (k + q) + (exp (q * z) - exp (k * z)) / (k - q)) / (2 * q)) z - q * psiin = (-exp (k * z)) / (k + q) := by
  subst epsiin
  have hder : HasDerivAt (fun z ↦ (exp (k * z) / (k + q) + (exp (q * z) - exp (k * z)) / (k - q)) / (2 * q)) _ z :=
    ((((hasDerivAt_id' _).const_mul k).exp.div_const (k + q)).fun_add ((((hasDerivAt_id' _).const_mul q).exp.fun_sub ((hasDerivAt_id' _).const_mul k).exp).div_const (k - q))).div_const (2 * q)
  rw [hder.deriv]
  field_simp
  ring

end SurfacePlasmonOfAnElectronFluid
